import Mathlib

/-!
# Three bosons with a Yamaguchi pair force: algebraic steps toward the Thomas collapse

Three identical spinless bosons of mass m, with centre of mass at rest, interact in three dimensions through the pair force −λ|g⟩⟨g|. Here g(p) = B²/(p² + B²), p is the magnitude of the relative wave vector, and B = 1/r₀ is the inverse range. Energies are in units of ħ²/m. The dimer energy is fixed at −G², and x = G/B. The integral ⟨g|g⟩ = π²B³, the coupling given by 1/λ = π²B³/(B + G)², and the scattering length a = 2(B + G)²/[BG(2B + G)] are taken as given.

The kinematic identities are stated for particles 1 and 2 with wave vectors pointing the same way, of magnitudes q and w. Particle 3 then has wave vector −(q + w) along that direction. D denotes q² + w² + qw.
-/

open Real

namespace ThreeBosonsWithAYamaguchiPair

/-- With the coupling λ that puts the dimer at energy −G², the depth λ⟨g|g⟩ of the pair force equals (B + G)². -/
theorem pair_force_depth_at_fixed_dimer_energy (B G : ℝ) (hB : 0 < B) (hG : 0 < G) :
    π ^ 2 * B ^ 3 / (π ^ 2 * B ^ 3 / (B + G) ^ 2) = (B + G) ^ 2 := by
  field_simp

/-- The function g(p)/p², to which the scattered wave at zero energy is proportional, equals 1/p² − 1/(p² + B²). -/
theorem zero_energy_scattered_wave_partial_fractions (p B : ℝ) (hp : 0 < p) (hB : 0 < B) :
    B ^ 2 / ((p ^ 2 + B ^ 2) * p ^ 2) = 1 / p ^ 2 - 1 / (p ^ 2 + B ^ 2) := by
  field_simp
  ring

/-- For collinear wave vectors q, w and −(q + w), the kinetic energy, half the sum of their squares, equals D. -/
theorem three_body_kinetic_energy_for_parallel_wave_vectors (q w : ℝ) (hq : 0 < q) (hw : 0 < w) :
    (q ^ 2 + w ^ 2 + (q + w) ^ 2) / 2 = q ^ 2 + w ^ 2 + q * w := by
  ring

/-- In the collinear configuration, the relative kinetic energy (w + q/2)² of particles 2 and 3 and the kinetic energy 3q²/4 of particle 1 relative to that pair add up to D. -/
theorem kinetic_energy_split_into_pair_23_and_particle_1 (q w : ℝ) (hq : 0 < q) (hw : 0 < w) :
    (w + q / 2) ^ 2 + 3 * q ^ 2 / 4 = q ^ 2 + w ^ 2 + q * w := by
  ring

/-- In the collinear configuration, the relative kinetic energy (q + w/2)² of particles 3 and 1 and the kinetic energy 3w²/4 of particle 2 relative to that pair add up to D. -/
theorem kinetic_energy_split_into_pair_31_and_particle_2 (q w : ℝ) (hq : 0 < q) (hw : 0 < w) :
    (q + w / 2) ^ 2 + 3 * w ^ 2 / 4 = q ^ 2 + w ^ 2 + q * w := by
  ring

/-- In the collinear configuration, the kinetic energy D equals 3(q + w)²/4 + (q − w)²/4, with no cross term between the sum and the difference of the two wave vectors. -/
theorem kinetic_energy_diagonal_in_sum_and_difference (q w : ℝ) (hq : 0 < q) (hw : 0 < w) :
    3 * (q + w) ^ 2 / 4 + (q - w) ^ 2 / 4 = q ^ 2 + w ^ 2 + q * w := by
  ring

/-- With G = xB, the ratio of scattering length to range, a/r₀ = Ba, equals 2(1 + x)²/[x(2 + x)]. -/
theorem scattering_length_over_range_depends_only_on_x (B x : ℝ) (hB : 0 < B) (hx : 0 < x) :
    B * 2 * (B + x * B) ^ 2 / (B * (x * B) * (2 * B + x * B)) = 2 * (1 + x) ^ 2 / (x * (2 + x)) := by
  field_simp

end ThreeBosonsWithAYamaguchiPair
